import Mathlib

/-!
# Current noise of an ideal diode under forward bias

An ideal diode without series resistance is held at constant forward voltage v and temperature T. Charges q0 (the elementary charge) cross it in independent events, forward at rate js·exp(u)/q0 and backward at rate js/q0. Here js is the saturation current, ut = kT/q0 the thermal voltage, k the Boltzmann constant and u = v/ut. The net current is I = js·(exp(u) − 1).

The noise is the one-sided spectral density of the short-circuit current, at frequencies so low that each current pulse acts as an impulse and the energy quantum is far below kT. Each stream then contributes 2·q0² times its rate. A conductance equal to the differential conductance dI/dv has the equilibrium thermal noise 4kT·dI/dv = 4·q0·dI/du.
-/

open Real

namespace CurrentNoiseOfAnIdealDiode

/-- Under forward bias, the noise contributions of the forward and backward streams add up to 2·q0·(I + 2·js). -/
theorem stream_noise_sum_eq_shot_noise_formula (q0 js u : ℝ) (hq0 : 0 < q0) (hjs : 0 < js) (hu : 0 < u) :
    q0 ^ 2 * 2 * (js * exp u / q0 + js / q0) = 2 * q0 * (js * (exp u - 1) + 2 * js) := by
  field_simp
  ring

/-- Under forward bias, the diode noise 2·q0·(I + 2·js) equals 2kT times the differential conductance dI/dv, plus 2·q0·js. -/
theorem diode_noise_eq_conductance_term_add_saturation_term (q0 js ut v : ℝ) (hq0 : 0 < q0) (hjs : 0 < js) (hut : 0 < ut) (hv : 0 < v) :
    2 * q0 * (js * (exp (v / ut) - 1) + 2 * js) = 2 * q0 * ut * deriv (fun v ↦ js * (exp (v / ut) - 1)) v + 2 * q0 * js := by
  have hder : HasDerivAt (fun v ↦ js * (exp (v / ut) - 1)) _ v :=
    (((hasDerivAt_id' _).div_const ut).exp.sub_const 1).const_mul js
  rw [hder.deriv]
  field_simp
  ring

/-- Under forward bias, the ratio of the diode noise to the equilibrium thermal noise of a conductance dI/dv at the same temperature is (1 + exp(−u))/2. The common factor 2·q0 is cancelled in the ratio. -/
theorem diode_noise_div_thermal_noise (js u : ℝ) (hjs : 0 < js) (hu : 0 < u) (hne : 2 * deriv (fun u ↦ js * (exp u - 1)) u ≠ 0) :
    (js * (exp u - 1) + 2 * js) / (2 * deriv (fun u ↦ js * (exp u - 1)) u) = (1 + exp (-u)) / 2 := by
  have hder : HasDerivAt (fun u ↦ js * (exp u - 1)) _ u :=
    ((hasDerivAt_id' _).exp.sub_const 1).const_mul js
  rw [hder.deriv]
  simp only [Real.exp_add, Real.exp_sub, Real.exp_neg]
  field_simp
  ring

end CurrentNoiseOfAnIdealDiode
